import Mathlib

/-!
# Pole shift and gain error of a switched-capacitor integrator with finite amplifier gain

A delaying switched-capacitor integrator uses a linear amplifier of static gain A, with no input current or offset, which settles fully in each phase. Switches are ideal and stray capacitances are zero. Cf is the feedback capacitance C₂, and r = C₁/C₂, so r·Cf is the sampling capacitance C₁. The sampled input is vi, the previous output vp, and the new output vn. H is the transfer function at z, taken real and positive here. The pole is p = (A+1)/(A+1+r), and the step per sample for unit input is k = rA/(A+1+r); their ideal values are 1 and r. The symbol shift denotes the pole shift 1 − p, and g the gain error 1 − k/r. With x = 1/A, log(1 + rx/(1+x)) is T/τ, the clock period divided by the leakage time constant. A and r are positive.
-/

open Real

namespace PoleShiftAndGainErrorOf

/-- For positive Cf, vi and vp, the new output vn = p·vp + k·vi satisfies the charge balance at the amplifier's inverting input between the two clock phases. -/
theorem recurrence_satisfies_charge_balance (A r Cf vi vp k p vn : ℝ) (hA : 0 < A) (hr : 0 < r) (hCf : 0 < Cf) (hvi : 0 < vi)
    (hvp : 0 < vp) (ek : k = r * A / (A + 1 + r)) (ep : p = (A + 1) / (A + 1 + r))
    (evn : vn = p * vp + k * vi) :
    (-r) * Cf * vi - Cf * (1 + 1 / A) * vp = (-r) * Cf * vn / A - Cf * (1 + 1 / A) * vn := by
  subst evn ep ek
  field_simp
  ring

/-- For real positive z at which the denominators do not vanish, the transfer function r·z⁻¹/(1 + (1+r)/A − (1 + 1/A)·z⁻¹) equals k·z⁻¹/(1 − p·z⁻¹). -/
theorem transfer_function_in_single_pole_form (A r z H k p : ℝ) (hA : 0 < A) (hr : 0 < r) (hz : 0 < z)
    (hne : 1 + (1 + r) / A - (1 + 1 / A) / z ≠ 0) (hne1 : 1 - p / z ≠ 0)
    (eH : H = r / z / (1 + (1 + r) / A - (1 + 1 / A) / z)) (ek : k = r * A / (A + 1 + r))
    (ep : p = (A + 1) / (A + 1 + r)) :
    H = k / z / (1 - p / z) := by
  subst ep ek eH
  field_simp
  ring

/-- The pole lies below its ideal value 1 by r/(A+1+r). -/
theorem pole_shift_formula (A r p shift : ℝ) (hA : 0 < A) (hr : 0 < r) (ep : p = (A + 1) / (A + 1 + r))
    (eshift : shift = r / (A + 1 + r)) :
    1 - p = shift := by
  subst eshift ep
  field_simp
  ring

/-- The relative shortfall 1 − k/r of the step per sample equals (1+r)/(A+1+r). -/
theorem gain_error_formula (A r g k : ℝ) (hA : 0 < A) (hr : 0 < r) (eg : g = (1 + r) / (A + 1 + r))
    (ek : k = r * A / (A + 1 + r)) :
    1 - k / r = g := by
  subst ek eg
  field_simp
  ring

/-- The leakage rate per clock period, log(1 + rx/(1+x)), has derivative r with respect to the inverse gain x at x = 0. -/
theorem leakage_rate_slope_in_inverse_gain_at_zero (r : ℝ) (hr : 0 < r) :
    deriv (fun x ↦ log (1 + r * x / (1 + x))) 0 = r := by
  have hder : HasDerivAt (fun x ↦ log (1 + r * x / (1 + x))) _ 0 :=
    ((((hasDerivAt_id' _).const_mul r).fun_div ((hasDerivAt_id' _).const_add 1) (by positivity)).const_add 1).log (by positivity)
  rw [hder.deriv]
  ring

/-- At fixed A, the derivative of the pole shift with respect to the capacitor ratio r is (A+1)/(A+1+r)². -/
theorem pole_shift_derivative_in_capacitor_ratio (A r : ℝ) (hA : 0 < A) (hr : 0 < r) :
    deriv (fun r ↦ r / (A + 1 + r)) r = (A + 1) / (A + 1 + r) ^ 2 := by
  have hder : HasDerivAt (fun r ↦ r / (A + 1 + r)) _ r :=
    (hasDerivAt_id' _).fun_div ((hasDerivAt_id' _).const_add (A + 1)) (by positivity)
  rw [hder.deriv]
  ring

/-- At fixed A, the derivative of the gain error with respect to the capacitor ratio r is A/(A+1+r)². -/
theorem gain_error_derivative_in_capacitor_ratio (A r : ℝ) (hA : 0 < A) (hr : 0 < r) :
    deriv (fun r ↦ (1 + r) / (A + 1 + r)) r = A / (A + 1 + r) ^ 2 := by
  have hder : HasDerivAt (fun r ↦ (1 + r) / (A + 1 + r)) _ r :=
    ((hasDerivAt_id' _).const_add 1).fun_div ((hasDerivAt_id' _).const_add (A + 1)) (by positivity)
  rw [hder.deriv]
  ring

end PoleShiftAndGainErrorOf
